import Mathlib

/-!
# Trap-assisted Auger recombination in Shockley–Read–Hall form

Defects with one level (filled fraction f, at equilibrium f0) capture electrons (density n) and holes (density p) in a nondegenerate semiconductor; detailed balance fixes the emission. In units of the thermal energy, u is the Fermi level, lev the effective defect level, ec and ev the conduction and valence band edges; MC and MV are the bands' effective densities of states. Electron capture has the coefficients cn (no second carrier), T1 (energy to an electron) and T2 (energy to a hole), with Gn = T1 + T2; hole capture has cp, T3, T4 and Gp likewise. Kn and Kp are the density-dependent total coefficients. n1 and p1 are the equilibrium values of n(1−f)/f and pf/(1−f); U is the steady net recombination rate per defect, D its denominator. Knh, Kph and Uh are Kn, Kp and U at high injection, where both densities equal d.
-/

open Real

namespace TrapAssistedAugerRecombinationInShockley

/-- The equilibrium value of n(1 − f)/f equals MC · exp(lev − ec), which does not contain the Fermi level. -/
theorem electron_emission_density_independent_of_fermi_level (u lev ec MC f0 : ℝ) (hMC : 0 < MC) (ef0 : f0 = 1 / (1 + exp (lev - u))) :
    MC * exp (u - ec) * (1 - f0) / f0 = MC * exp (lev - ec) := by
  subst ef0
  simp only [Real.exp_add, Real.exp_sub, Real.exp_neg]
  field_simp
  ring

/-- The equilibrium value of pf/(1 − f) equals MV · exp(ev − lev), which does not contain the Fermi level. -/
theorem hole_emission_density_independent_of_fermi_level (u lev ev MV f0 : ℝ) (hMV : 0 < MV) (hne : 1 - f0 ≠ 0)
    (ef0 : f0 = 1 / (1 + exp (lev - u))) :
    MV * exp (ev - u) * f0 / (1 - f0) = MV * exp (ev - lev) := by
  subst ef0
  simp only [Real.exp_add, Real.exp_sub, Real.exp_neg]
  field_simp
  ring

/-- At the given filled fraction f, electron capture minus electron emission per defect equals the Shockley–Read–Hall rate U. Both include the Auger processes and their inverses. -/
theorem net_electron_capture_eq_recombination_rate (n p n1 p1 cn cp T1 T2 T3 T4 Kn Kp D U f : ℝ) (hn : 0 < n) (hp : 0 < p) (hn1 : 0 < n1)
    (hp1 : 0 < p1) (hcn : 0 < cn) (hcp : 0 < cp) (hT1 : 0 < T1) (hT2 : 0 < T2) (hT3 : 0 < T3)
    (hT4 : 0 < T4) (eKn : Kn = cn + T1 * n + T2 * p) (eKp : Kp = cp + T3 * n + T4 * p)
    (eD : D = Kn * (n + n1) + Kp * (p + p1)) (eU : U = Kn * Kp * (n * p - n1 * p1) / D)
    (ef : f = (Kn * n + Kp * p1) / D) :
    (cn * n + T1 * n ^ 2 + T2 * n * p) * (1 - f) - (cn * n1 + T1 * n1 * n + T2 * n1 * p) * f = U := by
  subst ef eU eD eKp eKn
  field_simp
  ring

/-- At the same filled fraction f, hole capture minus hole emission per defect equals the same rate U. -/
theorem net_hole_capture_eq_recombination_rate (n p n1 p1 cn cp T1 T2 T3 T4 Kn Kp D U f : ℝ) (hn : 0 < n) (hp : 0 < p) (hn1 : 0 < n1)
    (hp1 : 0 < p1) (hcn : 0 < cn) (hcp : 0 < cp) (hT1 : 0 < T1) (hT2 : 0 < T2) (hT3 : 0 < T3)
    (hT4 : 0 < T4) (eKn : Kn = cn + T1 * n + T2 * p) (eKp : Kp = cp + T3 * n + T4 * p)
    (eD : D = Kn * (n + n1) + Kp * (p + p1)) (eU : U = Kn * Kp * (n * p - n1 * p1) / D)
    (ef : f = (Kn * n + Kp * p1) / D) :
    (cp * p + T3 * n * p + T4 * p ^ 2) * f - (cp * p1 + T3 * p1 * n + T4 * p1 * p) * (1 - f) = U := by
  subst ef eU eD eKp eKn
  field_simp
  ring

/-- With both carrier densities equal to d and with n1 and p1 set to zero, the recombination rate per defect is d divided by the sum of 1/Knh and 1/Kph. -/
theorem high_injection_rate_eq_density_div_sum_of_inverse_coefficients (cn cp T1 T2 T3 T4 d Gn Knh Gp Kph Uh : ℝ) (hcn : 0 < cn) (hcp : 0 < cp) (hT1 : 0 < T1)
    (hT2 : 0 < T2) (hT3 : 0 < T3) (hT4 : 0 < T4) (hd : 0 < d)
    (hne : (cn + T1 * d + T2 * d) * (d + 0) + (cp + T3 * d + T4 * d) * (d + 0) ≠ 0)
    (eGn : Gn = T1 + T2) (eKnh : Knh = cn + Gn * d) (eGp : Gp = T3 + T4)
    (eKph : Kph = cp + Gp * d) (eUh : Uh = d / (1 / Knh + 1 / Kph)) :
    (cn + T1 * d + T2 * d) * (cp + T3 * d + T4 * d) * (d * d - 0 * 0) / ((cn + T1 * d + T2 * d) * (d + 0) + (cp + T3 * d + T4 * d) * (d + 0)) = Uh := by
  subst eUh eKph eGp eKnh eGn
  field_simp
  ring

end TrapAssistedAugerRecombinationInShockley
